import Mathlib

/-!
# Duplicate execution with retry: mean number of pairs and residual error

A circuit with soft errors runs each calculation in pairs until both results of a pair agree, and accepts that result. Runs are independent, each wrong with probability p. Two wrong runs agree with probability cc. Right results agree with each other and differ from wrong ones. The comparison is fault-free and retries are unlimited.

A pair agrees with probability A = (1 − p)² + cc·p². The mean number of pairs is N = 1/A, and the accepted result is wrong with probability E = cc·p²/A. These formulas are taken as given.

Near p = 1 and cc = 0, put ep = √cc and y = (1 − p)/√cc, so p = 1 − ep·y. Then cc·N = 1/(y² + (1 − ep·y)²) and E = (1 − ep·y)²/(y² + (1 − ep·y)²). The hypothesis hne says that the denominator is nonzero at the point considered.
-/

open Real

namespace DuplicateExecutionWithRetryMeanNumber

/-- At fixed y > 0, the scaled mean number of pairs cc·N has derivative 2y/(1 + y²)² with respect to ep = √cc at ep = 0. -/
theorem scaled_mean_pairs_first_order_coefficient (y : ℝ) (hy : 0 < y) (hne : y ^ 2 + (1 - 0 * y) ^ 2 ≠ 0) :
    deriv (fun ep ↦ 1 / (y ^ 2 + (1 - ep * y) ^ 2)) 0 = 2 * y / (1 + y ^ 2) ^ 2 := by
  have hder : HasDerivAt (fun ep ↦ 1 / (y ^ 2 + (1 - ep * y) ^ 2)) _ 0 :=
    (hasDerivAt_const _ 1).fun_div (((((hasDerivAt_id' _).mul_const y).const_sub 1).fun_pow 2).const_add (y ^ 2)) (by positivity)
  rw [hder.deriv]
  ring

/-- At fixed y > 0, the probability E of a wrong accepted result has derivative −2y³/(1 + y²)² with respect to ep = √cc at ep = 0. -/
theorem residual_error_first_order_coefficient (y : ℝ) (hy : 0 < y) (hne : y ^ 2 + (1 - 0 * y) ^ 2 ≠ 0) :
    deriv (fun ep ↦ (1 - ep * y) ^ 2 / (y ^ 2 + (1 - ep * y) ^ 2)) 0 = (-2) * y ^ 3 / (1 + y ^ 2) ^ 2 := by
  have hder : HasDerivAt (fun ep ↦ (1 - ep * y) ^ 2 / (y ^ 2 + (1 - ep * y) ^ 2)) _ 0 :=
    ((((hasDerivAt_id' _).mul_const y).const_sub 1).fun_pow 2).fun_div (((((hasDerivAt_id' _).mul_const y).const_sub 1).fun_pow 2).const_add (y ^ 2)) (by positivity)
  rw [hder.deriv]
  ring

/-- For cc > 0 and p = 1/(1 + √cc), the accepted result is wrong with probability 1/2. -/
theorem residual_error_eq_half_at_crossover (cc : ℝ) (hcc : 0 < cc) (hne : (1 - 1 / (1 + √cc)) ^ 2 + cc * (1 / (1 + √cc)) ^ 2 ≠ 0) :
    cc * (1 / (1 + √cc)) ^ 2 / ((1 - 1 / (1 + √cc)) ^ 2 + cc * (1 / (1 + √cc)) ^ 2) = 1 / 2 := by
  grind

/-- For cc > 0 and p = 1/(1 + cc), the accepted result is wrong with probability 1/(1 + cc), the same as a single run. -/
theorem residual_error_eq_single_run_error_at_break_even (cc : ℝ) (hcc : 0 < cc) (hne : (1 - 1 / (1 + cc)) ^ 2 + cc * (1 / (1 + cc)) ^ 2 ≠ 0) :
    cc * (1 / (1 + cc)) ^ 2 / ((1 - 1 / (1 + cc)) ^ 2 + cc * (1 / (1 + cc)) ^ 2) = 1 / (1 + cc) := by
  field_simp
  ring

/-- For cc > 0, the mean number of pairs at the break-even point p = 1/(1 + cc) is 1 + 1/cc. -/
theorem mean_pairs_at_break_even (cc : ℝ) (hcc : 0 < cc) (hne : (1 - 1 / (1 + cc)) ^ 2 + cc * (1 / (1 + cc)) ^ 2 ≠ 0) :
    1 / ((1 - 1 / (1 + cc)) ^ 2 + cc * (1 / (1 + cc)) ^ 2) = 1 + 1 / cc := by
  field_simp
  ring

end DuplicateExecutionWithRetryMeanNumber
